import Mathlib

/-!
# Slab surface energy with a mismatched bulk reference

A symmetric slab of N layers is modelled with energy N·eb + 2·A·g, where eb is the bulk energy per layer, A the area of one face and g the surface energy per area. The surface energy is estimated by subtracting N times a bulk reference energy per layer from the slab energy and dividing by 2·A. A separate bulk calculation gives the reference eb + d, with offset d per layer.

Different in-plane k-point meshes are modelled as adding an error d1 per layer to a first slab and d1 + dl per layer to a second, so dl is the mismatch per layer; g is assumed free of mesh error. The second slab has N2 layers and energy E2 = N2·(eb + d1 + dl) + 2·A·g. Layer counts are treated as real numbers, and N, N2, A, g, eb, d, d1 and dl are taken positive.
-/

open Real

namespace SlabSurfaceEnergyWithAMismatched

/-- With the bulk reference eb + d, the derivative of the estimated surface energy with respect to the number of layers N is the constant −d/(2·A). -/
theorem surface_energy_estimate_drifts_linearly_with_layer_count (N A g eb d : ℝ) (hN : 0 < N) (hA : 0 < A) (hg : 0 < g) (heb : 0 < eb) (hd : 0 < d) :
    deriv (fun N ↦ (N * eb + 2 * A * g - N * (eb + d)) / (2 * A)) N = (-d) / (2 * A) := by
  have hder : HasDerivAt (fun N ↦ (N * eb + 2 * A * g - N * (eb + d)) / (2 * A)) _ N :=
    ((((hasDerivAt_id' _).mul_const eb).add_const (2 * A * g)).fun_sub ((hasDerivAt_id' _).mul_const (eb + d))).div_const (2 * A)
  rw [hder.deriv]
  ring

/-- When the bulk reference eb + d1, which carries the first slab's mesh error, is applied to the second slab, the estimated surface energy exceeds g by N2·dl/(2·A). -/
theorem surface_energy_shift_from_mismatched_bulk_reference (N2 A g eb d1 dl E2 : ℝ) (hN2 : 0 < N2) (hA : 0 < A) (hg : 0 < g) (heb : 0 < eb)
    (hd1 : 0 < d1) (hdl : 0 < dl) (eE2 : E2 = N2 * (eb + d1 + dl) + 2 * A * g) :
    (E2 - N2 * (eb + d1)) / (2 * A) - g = N2 * dl / (2 * A) := by
  subst eE2
  field_simp
  ring

end SlabSurfaceEnergyWithAMismatched
